import Mathlib

/-!
# Residual metal in a closed wafer with getter layers

A closed wafer at constant temperature has a bulk of thickness w (layers excluded) and front and back getter layers of thicknesses da and dc. A dilute metal diffuses down its chemical-potential gradient. The segregation coefficient k, the equilibrium ratio of local to bulk concentration, is 1 in the bulk, ka in the front layer and kc in the back layer. The layers' capacity is a = ka·da + kc·dc, and the wafer's capacity is w + a; both are lengths.

Conservation of atoms makes the equilibrium bulk concentration C equal to the metal per unit area divided by the wafer's capacity. The bulk starts at the uniform concentration cz, and the layers start either at cz or clean. Clean layers give C = cz·w/(w + a). The distance of a concentration profile c from equilibrium is measured by V = ∫ k(c/k − C)² dx across the wafer.
-/

open Real

namespace ResidualMetalInAClosedWafer

/-- The residual fraction C/cz of an initially uniformly contaminated wafer, its total thickness L = w + da + dc divided by its capacity, equals 1/(1 + ((ka − 1)·da + (kc − 1)·dc)/L), with this denominator assumed nonzero. -/
theorem residual_fraction_for_uniform_start (w ka kc da dc : ℝ) (hw : 0 < w) (hka : 0 < ka) (hkc : 0 < kc) (hda : 0 < da)
    (hdc : 0 < dc) (hne : 1 + ((ka - 1) * da + (kc - 1) * dc) / (w + da + dc) ≠ 0) :
    (w + da + dc) / (w + ka * da + kc * dc) = 1 / (1 + ((ka - 1) * da + (kc - 1) * dc) / (w + da + dc)) := by
  grind

/-- For initially clean layers, the bulk contribution w·(cz − C)² and the layer contribution a·C² to the initial value of V add up to w·cz²·(1 − r), where r = w/(w + a) is the residual fraction and C = cz·r. -/
theorem initial_distance_from_equilibrium_for_clean_layers (a w cz : ℝ) (ha : 0 < a) (hw : 0 < w) (hcz : 0 < cz) :
    w * (cz - cz * w / (w + a)) ^ 2 + a * (cz * w / (w + a)) ^ 2 = w * cz ^ 2 * (1 - w / (w + a)) := by
  field_simp
  ring

end ResidualMetalInAClosedWafer
